import Mathlib

/-!
# Circular dichroism of gated silicene, summed over spins or valleys

In gated silicene, a perpendicular field shifts the two sublattices in energy by ±U, and spin-orbit coupling of strength L adds ∓τsL, with valley index τ = ±1 and spin index s = ±1. Each Dirac cone then has the signed gap 2(U − τsL). Light of photon energy W, above all gaps, excites electrons from full valence bands to empty conduction bands. At resonance, the signed gap divided by W is c1 for cones with τs = +1 and c2 for cones with τs = −1. With c the value for the cone, the squared optical matrix element is taken as proportional to (1 + ητc)², where η = +1 for a field turning from x towards y and η = −1 for the opposite sense. All cones have equal weight. The dichroism is the difference of the summed squared elements for η = +1 and η = −1, divided by their sum.
-/

open Real

namespace CircularDichroismOfGatedSiliceneSummed

/-- In the valley τ = +1, the circular dichroism summed over both spins is 4UW / (W² + 4(U² + L²)). -/
theorem spin_summed_dichroism_of_plus_valley (U L W c1 c2 : ℝ) (hU : 0 < U) (hL : 0 < L) (hW : 0 < W)
    (hne : (1 + c1) ^ 2 + (1 + c2) ^ 2 + (1 - c1) ^ 2 + (1 - c2) ^ 2 ≠ 0)
    (ec1 : c1 = 2 * (U - L) / W) (ec2 : c2 = 2 * (U + L) / W) :
    ((1 + c1) ^ 2 + (1 + c2) ^ 2 - (1 - c1) ^ 2 - (1 - c2) ^ 2) / ((1 + c1) ^ 2 + (1 + c2) ^ 2 + (1 - c1) ^ 2 + (1 - c2) ^ 2) = 4 * U * W / (W ^ 2 + 4 * (U ^ 2 + L ^ 2)) := by
  subst ec2 ec1
  field_simp
  ring

/-- For the spin s = +1, the circular dichroism summed over both valleys is −4LW / (W² + 4(U² + L²)). -/
theorem valley_summed_dichroism_of_plus_spin (U L W c1 c2 : ℝ) (hU : 0 < U) (hL : 0 < L) (hW : 0 < W)
    (hne : (1 + c1) ^ 2 + (1 - c2) ^ 2 + (1 - c1) ^ 2 + (1 + c2) ^ 2 ≠ 0)
    (ec1 : c1 = 2 * (U - L) / W) (ec2 : c2 = 2 * (U + L) / W) :
    ((1 + c1) ^ 2 + (1 - c2) ^ 2 - (1 - c1) ^ 2 - (1 + c2) ^ 2) / ((1 + c1) ^ 2 + (1 - c2) ^ 2 + (1 - c1) ^ 2 + (1 + c2) ^ 2) = (-4) * L * W / (W ^ 2 + 4 * (U ^ 2 + L ^ 2)) := by
  subst ec2 ec1
  field_simp
  ring

end CircularDichroismOfGatedSiliceneSummed
